import Mathlib

/-!
# Equilibrium between a silicon–germanium alloy and its mixed oxide

A Si–Ge alloy and a mixed oxide of SiO₂ and GeO₂, both ideal solutions, are in equilibrium at fixed temperature T and total pressure. The alloy holds a moles of Ge and b of Si; gG and gS are the pure elements' molar Gibbs energies, and w = RT. The Ge fraction is x in the alloy and yx or yp among the oxide's cations. k = exp(ΔG/RT), where ΔG belongs to GeO₂ + Si → SiO₂ + Ge between pure substances. pSi and pGe are the O₂ pressures over pure Si with SiO₂ and pure Ge with GeO₂; k = pSi/pGe.

In a closed sample, one mole of alloy atoms with initial Si fraction s1 takes up r moles of O₂, and u moles of GeO₂ form. Pu = u(s1 − r + u) − k(r − u)(1 − s1 − u) vanishes at equilibrium; bs is its linear coefficient in u.
-/

open Real

namespace EquilibriumBetweenASiliconGermaniumAlloy

/-- The derivative of the alloy's ideal-solution Gibbs energy with respect to the amount of Ge is gG plus RT times the logarithm of the Ge fraction. -/
theorem chemical_potential_of_ge_in_alloy (a b gG gS w : ℝ) (ha : 0 < a) (hb : 0 < b) (hgG : 0 < gG) (hgS : 0 < gS) (hw : 0 < w) :
    deriv (fun a ↦ a * gG + b * gS + w * (a * log (a / (a + b)) + b * log (b / (a + b)))) a = gG + w * log (a / (a + b)) := by
  have hder : HasDerivAt (fun a ↦ a * gG + b * gS + w * (a * log (a / (a + b)) + b * log (b / (a + b)))) _ a :=
    (((hasDerivAt_id' _).mul_const gG).add_const (b * gS)).fun_add ((((hasDerivAt_id' _).fun_mul (((hasDerivAt_id' _).fun_div ((hasDerivAt_id' _).add_const b) (by positivity)).log (by positivity))).fun_add ((((hasDerivAt_const _ b).fun_div ((hasDerivAt_id' _).add_const b) (by positivity)).log (by positivity)).const_mul b)).const_mul w)
  rw [hder.deriv]
  field_simp
  ring

/-- The derivative of the alloy's ideal-solution Gibbs energy with respect to the amount of Si is gS plus RT times the logarithm of the Si fraction. -/
theorem chemical_potential_of_si_in_alloy (a b gG gS w : ℝ) (ha : 0 < a) (hb : 0 < b) (hgG : 0 < gG) (hgS : 0 < gS) (hw : 0 < w) :
    deriv (fun b ↦ a * gG + b * gS + w * (a * log (a / (a + b)) + b * log (b / (a + b)))) b = gS + w * log (b / (a + b)) := by
  have hder : HasDerivAt (fun b ↦ a * gG + b * gS + w * (a * log (a / (a + b)) + b * log (b / (a + b)))) _ b :=
    (((hasDerivAt_id' _).mul_const gS).const_add (a * gG)).fun_add ((((((hasDerivAt_const _ a).fun_div ((hasDerivAt_id' _).const_add a) (by positivity)).log (by positivity)).const_mul a).fun_add ((hasDerivAt_id' _).fun_mul (((hasDerivAt_id' _).fun_div ((hasDerivAt_id' _).const_add a) (by positivity)).log (by positivity)))).const_mul w)
  rw [hder.deriv]
  field_simp
  ring

/-- With the oxide's Ge fraction given by kx/(1 − x + kx), the Ge-to-Si ratio in the oxide is k times the ratio in the alloy. -/
theorem oxide_ge_si_ratio_eq_k_mul_alloy_ratio (x k yx : ℝ) (hx : 0 < x) (hk : 0 < k) (hne : 1 - x + k * x ≠ 0) (hne1 : 1 - yx ≠ 0)
    (hne2 : 1 - x ≠ 0) (eyx : yx = k * x / (1 - x + k * x)) :
    yx / (1 - yx) = k * x / (1 - x) := by
  subst eyx
  grind

/-- The Ge fraction of the alloy exceeds that of the oxide by x(1 − x)(1 − k)/(1 − x + kx). -/
theorem alloy_minus_oxide_ge_fraction (x k yx : ℝ) (hx : 0 < x) (hk : 0 < k) (hne : 1 - x + k * x ≠ 0)
    (eyx : yx = k * x / (1 - x + k * x)) :
    x - yx = x * (1 - x) * (1 - k) / (1 - x + k * x) := by
  subst eyx
  grind

/-- The derivative of the oxide's Ge fraction with respect to the alloy's Ge fraction x is k/(1 − (1 − k)x)². -/
theorem deriv_oxide_ge_fraction_wrt_alloy_ge_fraction (x k : ℝ) (hx : 0 < x) (hk : 0 < k) (hne : 1 - x + k * x ≠ 0)
    (hne1 : (1 - (1 - k) * x) ^ 2 ≠ 0) :
    deriv (fun x ↦ k * x / (1 - x + k * x)) x = k / (1 - (1 - k) * x) ^ 2 := by
  have hder : HasDerivAt (fun x ↦ k * x / (1 - x + k * x)) _ x :=
    ((hasDerivAt_id' _).const_mul k).fun_div (((hasDerivAt_id' _).const_sub 1).fun_add ((hasDerivAt_id' _).const_mul k)) hne
  rw [hder.deriv]
  ring

/-- For an alloy with Ge fraction 1/(1 + k), the formula for the oxide composition gives Ge on half of the cation sites. -/
theorem oxide_half_ge_at_alloy_ge_fraction_inv_one_add_k (k : ℝ) (hk : 0 < k) (hne : 1 - 1 / (1 + k) + k * (1 / (1 + k)) ≠ 0) :
    k * (1 / (1 + k)) / (1 - 1 / (1 + k) + k * (1 / (1 + k))) = 1 / 2 := by
  grind

/-- The oxygen pressure from the Si–SiO₂ equilibrium, pSi(1 − yp)/(1 − x), is the reciprocal of (1 − x)/pSi + x/pGe. -/
theorem oxygen_pressure_from_si_oxidation (x pSi pGe yp : ℝ) (hx : 0 < x) (hpSi : 0 < pSi) (hpGe : 0 < pGe)
    (hne : 1 - x + pSi / pGe * x ≠ 0) (hne1 : 1 - x ≠ 0) (hne2 : (1 - x) / pSi + x / pGe ≠ 0)
    (eyp : yp = pSi / pGe * x / (1 - x + pSi / pGe * x)) :
    pSi * (1 - yp) / (1 - x) = 1 / ((1 - x) / pSi + x / pGe) := by
  subst eyp
  grind

/-- The oxygen pressure from the Ge–GeO₂ equilibrium, pGe·yp/x, is the reciprocal of (1 − x)/pSi + x/pGe. -/
theorem oxygen_pressure_from_ge_oxidation (x pSi pGe yp : ℝ) (hx : 0 < x) (hpSi : 0 < pSi) (hpGe : 0 < pGe)
    (hne : 1 - x + pSi / pGe * x ≠ 0) (hne1 : (1 - x) / pSi + x / pGe ≠ 0)
    (eyp : yp = pSi / pGe * x / (1 - x + pSi / pGe * x)) :
    pGe * yp / x = 1 / ((1 - x) / pSi + x / pGe) := by
  subst eyp
  field_simp

/-- For the closed sample, Pu is a quadratic polynomial in the amount u of GeO₂, with leading coefficient 1 − k, linear coefficient bs and constant term −kr(1 − s1). -/
theorem closed_sample_equilibrium_quadratic (u k r s1 Pu bs : ℝ) (hu : 0 < u) (hk : 0 < k) (hr : 0 < r) (hs1 : 0 < s1)
    (ePu : Pu = u * (s1 - r + u) - k * (r - u) * (1 - s1 - u))
    (ebs : bs = s1 - r + k * (1 - s1 + r)) :
    Pu = (1 - k) * u ^ 2 + bs * u - k * r * (1 - s1) := by
  subst ebs ePu
  ring

/-- At u = r, where the oxide is entirely GeO₂, the expression Pu equals r·s1. -/
theorem equilibrium_polynomial_at_pure_geo2_oxide (k r s1 : ℝ) (hk : 0 < k) (hr : 0 < r) (hs1 : 0 < s1) :
    r * (s1 - r + r) - k * (r - r) * (1 - s1 - r) = r * s1 := by
  ring

/-- At u = 1 − s1, where all the Ge of the sample is in the oxide, the expression Pu equals (1 − s1)(1 − r). -/
theorem equilibrium_polynomial_at_all_ge_oxidized (k r s1 : ℝ) (hk : 0 < k) (hr : 0 < r) (hs1 : 0 < s1) :
    (1 - s1) * (s1 - r + (1 - s1)) - k * (r - (1 - s1)) * (1 - s1 - (1 - s1)) = (1 - s1) * (1 - r) := by
  ring

/-- At u = r − s1, where all the Si of the sample is in the oxide, the expression Pu equals −k·s1(1 − r). -/
theorem equilibrium_polynomial_at_all_si_oxidized (k r s1 : ℝ) (hk : 0 < k) (hr : 0 < r) (hs1 : 0 < s1) :
    (r - s1) * (s1 - r + (r - s1)) - k * (r - (r - s1)) * (1 - s1 - (r - s1)) = (-k) * s1 * (1 - r) := by
  ring

end EquilibriumBetweenASiliconGermaniumAlloy
